import Mathlib

/-!
# Electron density in the graded base of a heterojunction bipolar transistor

In the neutral p-type base of an npn heterojunction bipolar transistor, the band gap narrows linearly from emitter to collector. The problem is one-dimensional and steady, at uniform temperature. The hole density and the valence-band density of states are uniform, and the hole current is zero. Electrons are nondegenerate, with uniform mobility and effective density of states. They do not recombine and are not generated in the base, and none return from the collector.

x is the distance from the emitter edge of the base, W the base width, and nx the electron density at x. D is the electron diffusion coefficient, G the electron particle flux towards the collector, and v the effective velocity with which electrons leave at x = W. a is the total gap narrowing across the base divided by kT, and vds = D·a/W is the electron drift velocity in the quasi-field.
-/

open Real

namespace ElectronDensityInTheGradedBase

/-- For the given electron density profile, the diffusion flux −D·dn/dx and the drift flux (D·a/W)·n add up to the flux G at every x > 0. -/
theorem density_profile_satisfies_drift_diffusion_equation (x W D G v a nx : ℝ) (hx : 0 < x) (hW : 0 < W) (hD : 0 < D) (hG : 0 < G) (hv : 0 < v)
    (ha : 0 < a)
    (enx : nx = G * W / (D * a) * (1 - exp ((-a) * (1 - x / W))) + G / v * exp ((-a) * (1 - x / W))) :
    (-D) * deriv (fun x ↦ G * W / (D * a) * (1 - exp ((-a) * (1 - x / W))) + G / v * exp ((-a) * (1 - x / W))) x + D * a / W * nx = G := by
  subst enx
  have hder : HasDerivAt (fun x ↦ G * W / (D * a) * (1 - exp ((-a) * (1 - x / W))) + G / v * exp ((-a) * (1 - x / W))) _ x :=
    ((((((hasDerivAt_id' _).div_const W).const_sub 1).const_mul (-a)).exp.const_sub 1).const_mul (G * W / (D * a))).fun_add (((((hasDerivAt_id' _).div_const W).const_sub 1).const_mul (-a)).exp.const_mul (G / v))
  rw [hder.deriv]
  field_simp
  ring

/-- The electron density profile equals the pure-drift density G/vds plus a correction (G/v − G/vds)·exp(−a(1 − x/W)). -/
theorem density_eq_drift_value_add_exponential_correction (x W D G v a nx vds : ℝ) (hx : 0 < x) (hW : 0 < W) (hD : 0 < D) (hG : 0 < G) (hv : 0 < v)
    (ha : 0 < a)
    (enx : nx = G * W / (D * a) * (1 - exp ((-a) * (1 - x / W))) + G / v * exp ((-a) * (1 - x / W)))
    (evds : vds = D * a / W) :
    nx = G / vds + (G / v - G / vds) * exp ((-a) * (1 - x / W)) := by
  subst evds enx
  field_simp
  ring

end ElectronDensityInTheGradedBase
